import Mathlib

/-!
# Thermal noise of a column amplifier with capacitive feedback

A linear single-pole transconductance amplifier with capacitive feedback is driven by a zero-impedance source. Its only noise is white and thermal; spectral densities are one-sided.

Gx is the gain G (input over feedback capacitance), gx the noise factor g, mx the transconductance gₘ, Cx the effective load capacitance C, and kx the thermal energy kT (Boltzmann's constant times temperature).

The following are taken as premises: Sex = 4gkT/gₘ is the amplifier's input voltage noise density Sₑ; Six = 4gkT·gₘ is its output current noise density Sᵢ; taux = (1+G)C/gₘ is the time constant τ; varx = gkT(1+G)/C is the stationary output variance.

Dividing an output variance by G² refers it to the input; multiplying a stationary variance by 4τ gives its zero-frequency density. The output variance V evolves as dV/dt = Sᵢ/(2C²) − 2V/τ. The voltage follower's variance gkT/C is incorrect as this stage's stationary output variance.
-/

open Real

namespace ThermalNoiseOfAColumnAmplifier

/-- The incorrect input-referred variance gkT/(G²C), multiplied by 4τ, gives the zero-frequency density Sₑ(1+G)/G². -/
theorem input_density_implied_by_incorrect_variance (Gx gx mx Cx kx Sex taux : ℝ) (hGx : 0 < Gx) (hgx : 0 < gx) (hmx : 0 < mx) (hCx : 0 < Cx)
    (hkx : 0 < kx) (eSex : Sex = 4 * gx * kx / mx) (etaux : taux = (1 + Gx) * Cx / mx) :
    4 * taux * gx * kx / (Gx ^ 2 * Cx) = Sex * (1 + Gx) / Gx ^ 2 := by
  subst etaux eSex
  field_simp

/-- The high-gain form gkT/(GC) falls short of the full input-referred variance gkT(1+G)/(G²C) by the fraction 1/(1+G). -/
theorem high_gain_form_relative_shortfall (Gx gx Cx kx varx : ℝ) (hGx : 0 < Gx) (hgx : 0 < gx) (hCx : 0 < Cx) (hkx : 0 < kx)
    (evarx : varx = gx * kx * (1 + Gx) / Cx) :
    1 - gx * kx / (Gx * Cx) / (varx / Gx ^ 2) = 1 / (1 + Gx) := by
  subst evarx
  field_simp
  ring

/-- The stationary output variance gkT(1+G)/C, referred to the input and multiplied by 4τ, gives the zero-frequency density Sₑ((1+G)/G)². -/
theorem input_density_from_stationary_variance (Gx gx mx Cx kx Sex taux varx : ℝ) (hGx : 0 < Gx) (hgx : 0 < gx) (hmx : 0 < mx)
    (hCx : 0 < Cx) (hkx : 0 < kx) (eSex : Sex = 4 * gx * kx / mx)
    (etaux : taux = (1 + Gx) * Cx / mx) (evarx : varx = gx * kx * (1 + Gx) / Cx) :
    4 * taux * varx / Gx ^ 2 = Sex * ((1 + Gx) / Gx) ^ 2 := by
  subst evarx etaux eSex
  field_simp

/-- At the output variance V = gkT/C, the rate 2V/τ at which the loop removes variance is the fraction 1/(1+G) of the rate Sᵢ/(2C²) at which the noise supplies it. -/
theorem removal_to_supply_ratio_at_follower_variance (Gx gx mx Cx kx Six taux : ℝ) (hGx : 0 < Gx) (hgx : 0 < gx) (hmx : 0 < mx) (hCx : 0 < Cx)
    (hkx : 0 < kx) (eSix : Six = 4 * gx * kx * mx) (etaux : taux = (1 + Gx) * Cx / mx) :
    2 * gx * kx / (Cx * taux) / (Six / (2 * Cx ^ 2)) = 1 / (1 + Gx) := by
  subst etaux eSix
  field_simp
  ring

end ThermalNoiseOfAColumnAmplifier
